import Mathlib

/-!
# Particle deposition by settling and diffusion in a stagnation flow

Dilute spheres of diameter d settle and diffuse onto a horizontal absorbing surface. At height z the gas has vertical velocity −aa·z², with aa > 0 constant. With diffusivity Dd and settling velocity w, the steady concentration n obeys Dd·n″ + (aa·z² + w)·n′ = 0, primes denoting d/dz.

The mobility is modelled as the sum of the Stokes and Epstein mobilities, proportional to (1 + ℓ/d)/d, where ℓ is the diameter at which the two are equal. Put y = d/ℓ and s = 1/(1 + y). The settling velocity then has exponent p = d(ln w)/d(ln d) = 2 − s. The deposition velocity without gravity, v_D ∝ Dd^(2/3), has q = −d(ln v_D)/d(ln d) = (2/3)(1 + s). The full deposition velocity v_D·F(r), with r = w/v_D, is stationary in d where r·(dF/dr)/F = q/(p + q).
-/

open Real

namespace ParticleDepositionBySettlingAndDiffusion

/-- For positive z, aa, Dd and w, the function f(z) = exp(−(w·z + aa·z³/3)/Dd) satisfies Dd·df/dz = −(aa·z² + w)·f, the equation obeyed by the concentration gradient n′. -/
theorem exponential_gradient_solves_transport_equation (z aa Dd w : ℝ) (hz : 0 < z) (haa : 0 < aa) (hDd : 0 < Dd) (hw : 0 < w) :
    Dd * deriv (fun z ↦ exp ((-(w * z + aa * z ^ 3 / 3)) / Dd)) z = (-(aa * z ^ 2 + w)) * exp ((-(w * z + aa * z ^ 3 / 3)) / Dd) := by
  have hder : HasDerivAt (fun z ↦ exp ((-(w * z + aa * z ^ 3 / 3)) / Dd)) _ z :=
    ((((hasDerivAt_id' _).const_mul w).fun_add ((((hasDerivAt_id' _).fun_pow 3).const_mul aa).div_const 3)).fun_neg.div_const Dd).exp
  rw [hder.deriv]
  field_simp
  ring

/-- For reduced diameter y > 0, with p = 2 − 1/(1 + y), q = (2/3)(1 + 1/(1 + y)) and p + q ≠ 0, the ratio q/(p + q) equals 2(2 + y)/(7 + 8y). -/
theorem exponent_ratio_in_terms_of_reduced_diameter (y : ℝ) (hy : 0 < y) (hne : 2 - 1 / (1 + y) + 2 / 3 * (1 + 1 / (1 + y)) ≠ 0) :
    2 / 3 * (1 + 1 / (1 + y)) / (2 - 1 / (1 + y) + 2 / 3 * (1 + 1 / (1 + y))) = 2 * (2 + y) / (7 + 8 * y) := by
  grind

end ParticleDepositionBySettlingAndDiffusion
